import Mathlib

/-!
# Squeeze flow of a Bingham grease near its terminal bond line

An incompressible Bingham grease with yield stress ty and plastic viscosity et is squeezed under constant load between a rigid circular lid of radius Rr and a parallel base. The thin-gap equations and no wall slip are assumed. The gap has thickness hh and closes at speed VV; dd is the excess of hh over the terminal thickness, which the gap approaches as motion ceases. xi is the radial position divided by Rr, and the wall shear stress there is ty·(1 + ss), with ss > 0.

Volume conservation makes the flow per unit circumference VV·Rr·xi/2. Equating this to the Bingham flow gives ss²(1 + 2ss/3)/(1 + ss)² = w·xi, where w = 2·et·VV·Rr/(ty·hh²) is the dimensionless closing speed. Equivalently, ss = √(w·xi)·φ, with φ = (1 + ss)/√(1 + 2ss/3). The theorems are algebraic steps in bounding the thinning left after a finite time.
-/

open Real

namespace SqueezeFlowOfABinghamGrease

/-- The flow per unit circumference VV·Rr·xi/2, divided by the flow scale ty·hh²/(4·et), equals w·xi, where w = 2·et·VV·Rr/(ty·hh²). -/
theorem scaled_radial_flow_eq_dimensionless_speed_mul_radial_fraction (hh ty et Rr xi VV : ℝ) (hhh : 0 < hh) (hty : 0 < ty) (het : 0 < et) (hRr : 0 < Rr)
    (hxi : 0 < xi) (hVV : 0 < VV) :
    VV * Rr * xi / 2 / (ty * hh ^ 2 / (4 * et)) = 2 * et * VV * Rr / (ty * hh ^ 2) * xi := by
  field_simp
  ring

/-- The squared numerator of φ, (1 + ss)², minus its squared denominator, 1 + 2ss/3, equals 4ss/3 + ss². -/
theorem phi_numerator_sq_sub_denominator_sq (ss : ℝ) (hss : 0 < ss) :
    (1 + ss) ^ 2 - (1 + 2 * ss / 3) = 4 * ss / 3 + ss ^ 2 := by
  ring

/-- The cube of 1 + 2ss/3, the quantity under the root in φ, minus the squared numerator (1 + ss)² equals ss²/3 + 8ss³/27. -/
theorem phi_radicand_cubed_sub_numerator_sq (ss : ℝ) (hss : 0 < ss) :
    (1 + 2 * ss / 3) ^ 3 - (1 + ss) ^ 2 = ss ^ 2 / 3 + 8 * ss ^ 3 / 27 := by
  ring

/-- The closing speed w·ty·hh²/(2·et·Rr), evaluated at √w = 7·dd/(6·hh), equals dd²/B, where B = 72·et·Rr/(49·ty). -/
theorem closing_speed_at_given_w_eq_excess_sq_div_thinning_constant (hh ty et Rr dd : ℝ) (hhh : 0 < hh) (hty : 0 < ty) (het : 0 < et) (hRr : 0 < Rr)
    (hdd : 0 < dd) :
    (7 * dd / (6 * hh)) ^ 2 * ty * hh ^ 2 / (2 * et * Rr) = dd ^ 2 / (72 * et * Rr / (49 * ty)) := by
  field_simp
  ring

end SqueezeFlowOfABinghamGrease
